import Mathlib

/-!
# Operation counts for MP2: integral transformation and energy sum

These are operation counts, taken as premises, for closed-shell MP2 with o occupied orbitals, v virtual orbitals and n basis functions. Only multiplications and divisions count, arrays are dense, and basis-function integrals are supplied free.

Transforming to the orbital integrals (ia|jb) directly costs Wd = 4o²v²n⁴. Four quarter transformations, occupied indices first, cost q1 = on⁴, q2 = o²n³, q3 = o²vn² and q4 = o²v²n, with sum WT. The energy sum costs WE = 3o²v². The wrong estimate Ww = o²v²n drops the transformation and charges each energy term n operations.

The factor s scales o, v and n together. The occupied fraction is f = o/n, with v = n − fn. Cd is the cost of four quarter transformations whose new indices have ranges d1, d2, d3, d4, in the order transformed.
-/

open Real

namespace OperationCountsForMpIntegralTransformation

/-- Multiplying o, v and n by s multiplies the wrong estimate Ww by s⁵. -/
theorem wrong_estimate_scales_as_fifth_power_of_size (o v n s Ww : ℝ) (ho : 0 < o) (hv : 0 < v) (hn : 0 < n) (hs : 0 < s)
    (eWw : Ww = o ^ 2 * v ^ 2 * n) :
    (s * o) ^ 2 * (s * v) ^ 2 * (s * n) = s ^ 5 * Ww := by
  subst eWw
  ring

/-- Multiplying o, v and n by s multiplies the cost Wd of the direct transformation by s⁸. -/
theorem direct_transformation_scales_as_eighth_power_of_size (o v n s Wd : ℝ) (ho : 0 < o) (hv : 0 < v) (hn : 0 < n) (hs : 0 < s)
    (eWd : Wd = 4 * o ^ 2 * v ^ 2 * n ^ 4) :
    4 * (s * o) ^ 2 * (s * v) ^ 2 * (s * n) ^ 4 = s ^ 8 * Wd := by
  subst eWd
  ring

/-- Multiplying o, v and n by s turns the total cost of the four quarter transformations and the energy sum into s⁵·WT + s⁴·WE. -/
theorem transformation_scales_as_fifth_power_energy_sum_as_fourth (o v n s WE q1 q2 q3 q4 WT : ℝ) (ho : 0 < o) (hv : 0 < v) (hn : 0 < n) (hs : 0 < s)
    (eWE : WE = 3 * o ^ 2 * v ^ 2) (eq1 : q1 = o * n ^ 4) (eq2 : q2 = o ^ 2 * n ^ 3)
    (eq3 : q3 = o ^ 2 * v * n ^ 2) (eq4 : q4 = o ^ 2 * v ^ 2 * n)
    (eWT : WT = q1 + q2 + q3 + q4) :
    s * o * (s * n) ^ 4 + (s * o) ^ 2 * (s * n) ^ 3 + (s * o) ^ 2 * (s * v) * (s * n) ^ 2 + (s * o) ^ 2 * (s * v) ^ 2 * (s * n) + 3 * (s * o) ^ 2 * (s * v) ^ 2 = s ^ 5 * WT + s ^ 4 * WE := by
  subst eWT eq4 eq3 eq2 eq1 eWE
  ring

/-- The second quarter transformation costs o/n times as much as the first. -/
theorem second_to_first_quarter_cost_ratio (o n q1 q2 : ℝ) (ho : 0 < o) (hn : 0 < n) (eq1 : q1 = o * n ^ 4)
    (eq2 : q2 = o ^ 2 * n ^ 3) :
    q2 / q1 = o / n := by
  subst eq2 eq1
  field_simp

/-- The third quarter transformation costs v/n times as much as the second. -/
theorem third_to_second_quarter_cost_ratio (o v n q2 q3 : ℝ) (ho : 0 < o) (hv : 0 < v) (hn : 0 < n) (eq2 : q2 = o ^ 2 * n ^ 3)
    (eq3 : q3 = o ^ 2 * v * n ^ 2) :
    q3 / q2 = v / n := by
  subst eq3 eq2
  field_simp

/-- The fourth quarter transformation costs v/n times as much as the third. -/
theorem fourth_to_third_quarter_cost_ratio (o v n q3 q4 : ℝ) (ho : 0 < o) (hv : 0 < v) (hn : 0 < n) (eq3 : q3 = o ^ 2 * v * n ^ 2)
    (eq4 : q4 = o ^ 2 * v ^ 2 * n) :
    q4 / q3 = v / n := by
  subst eq4 eq3
  field_simp

/-- The transformation cost in the order d1, d2, d3, d4 minus the cost with the first two indices exchanged is (d1 − d2)·n⁴. -/
theorem cost_difference_on_swapping_first_two_indices (n d1 d2 d3 d4 Cd : ℝ) (hn : 0 < n) (hd1 : 0 < d1) (hd2 : 0 < d2) (hd3 : 0 < d3)
    (hd4 : 0 < d4)
    (eCd : Cd = d1 * n ^ 4 + d1 * d2 * n ^ 3 + d1 * d2 * d3 * n ^ 2 + d1 * d2 * d3 * d4 * n) :
    Cd - (d2 * n ^ 4 + d2 * d1 * n ^ 3 + d2 * d1 * d3 * n ^ 2 + d2 * d1 * d3 * d4 * n) = (d1 - d2) * n ^ 4 := by
  subst eCd
  ring

/-- The transformation cost in the order d1, d2, d3, d4 minus the cost with the second and third indices exchanged is d1·(d2 − d3)·n³. -/
theorem cost_difference_on_swapping_middle_two_indices (n d1 d2 d3 d4 Cd : ℝ) (hn : 0 < n) (hd1 : 0 < d1) (hd2 : 0 < d2) (hd3 : 0 < d3)
    (hd4 : 0 < d4)
    (eCd : Cd = d1 * n ^ 4 + d1 * d2 * n ^ 3 + d1 * d2 * d3 * n ^ 2 + d1 * d2 * d3 * d4 * n) :
    Cd - (d1 * n ^ 4 + d1 * d3 * n ^ 3 + d1 * d3 * d2 * n ^ 2 + d1 * d3 * d2 * d4 * n) = d1 * (d2 - d3) * n ^ 3 := by
  subst eCd
  ring

/-- With o = fn, v = n − fn and f ≠ 1, the total cost of the four quarter transformations and the energy sum, divided by the wrong estimate, is 1/(f(1 − f)²) + 1/(1 − f)² + 1/(1 − f) + 1 + 3/n. -/
theorem total_cost_over_wrong_estimate_by_occupied_fraction (n f : ℝ) (hn : 0 < n) (hf : 0 < f) (hne : (f * n) ^ 2 * (n - f * n) ^ 2 * n ≠ 0)
    (hne1 : f * (1 - f) ^ 2 ≠ 0) (hne2 : (1 - f) ^ 2 ≠ 0) (hne3 : 1 - f ≠ 0) :
    (f * n * n ^ 4 + (f * n) ^ 2 * n ^ 3 + (f * n) ^ 2 * (n - f * n) * n ^ 2 + (f * n) ^ 2 * (n - f * n) ^ 2 * n + 3 * (f * n) ^ 2 * (n - f * n) ^ 2) / ((f * n) ^ 2 * (n - f * n) ^ 2 * n) = 1 / (f * (1 - f) ^ 2) + 1 / (1 - f) ^ 2 + 1 / (1 - f) + 1 + 3 / n := by
  field_simp

/-- The wrong estimate Ww is n/3 times the cost WE of the energy sum. -/
theorem wrong_estimate_over_energy_sum_cost (o v n WE Ww : ℝ) (ho : 0 < o) (hv : 0 < v) (hn : 0 < n) (eWE : WE = 3 * o ^ 2 * v ^ 2)
    (eWw : Ww = o ^ 2 * v ^ 2 * n) :
    Ww / WE = n / 3 := by
  subst eWw eWE
  field_simp

end OperationCountsForMpIntegralTransformation
